import Mathlib

/-!
# Wannier spread in a dimerised carbon chain

A straight carbon chain with alternating bonds is modelled with one orthonormal, point-like p orbital per atom. The spread is that of the lower band's Wannier function along the axis.

The cell length is aa and the strong-bond length ts; the two sites of a cell lie at −ts/2 and +ts/2 from its centre. Strong bonds have hopping vv, weak bonds ww, and x = ww/vv. Hoppings enter the Hamiltonian with a minus sign.

With the same Bloch phase on both sites of a cell, the lower band has coefficients e^(iγ)/√2 and e^(i(γ+φ))/√2. The derivatives of γ and φ with respect to the wavenumber k are gp and fp.

Third-neighbour hopping spans either strong–weak–strong or weak–strong–weak bonds and is treated to first order.
-/

open Real

namespace WannierSpreadInADimerisedCarbon

/-- At a given k, the two sites' contributions to the mean square position add up to (gp + fp/2)² + (fp − ts)²/4. Only the first term contains the gauge derivative gp. -/
theorem mean_square_position_splits_off_gauge_part (gp fp ts : ℝ) :
    ((gp + ts / 2) ^ 2 + (gp + fp - ts / 2) ^ 2) / 2 = (gp + fp / 2) ^ 2 + (fp - ts) ^ 2 / 4 := by
  ring

/-- When the strong bond is half a cell long, the nearest-neighbour spread ts²/4 + aa²ww²/(8(vv² − ww²)) equals aa²(vv² + ww²)/(16(vv² − ww²)). -/
theorem nearest_neighbour_spread_for_half_cell_strong_bond (aa vv ww : ℝ) (haa : 0 < aa) (hvv : 0 < vv) (hww : 0 < ww)
    (hne : 8 * (vv ^ 2 - ww ^ 2) ≠ 0) (hne1 : 16 * (vv ^ 2 - ww ^ 2) ≠ 0) :
    (aa / 2) ^ 2 / 4 + aa ^ 2 * ww ^ 2 / (8 * (vv ^ 2 - ww ^ 2)) = aa ^ 2 * (vv ^ 2 + ww ^ 2) / (16 * (vv ^ 2 - ww ^ 2)) := by
  grind

/-- If both kinds of third-neighbour hopping have the same value t, their first-order contributions to the spread, in units of aa²t/(4vv), add up to 1 − x − (1 + x + x²)/((1 − x)(1 + x)²). -/
theorem spread_correction_for_equal_third_neighbour_hoppings (x : ℝ) (hx : 0 < x) (hne : (1 - x ^ 2) ^ 2 ≠ 0) (hne1 : (1 - x) * (1 + x) ^ 2 ≠ 0) :
    x ^ 3 / (1 - x ^ 2) ^ 2 - x - 1 / (1 - x ^ 2) ^ 2 + 1 = 1 - x - (1 + x + x ^ 2) / ((1 - x) * (1 + x) ^ 2) := by
  grind

end WannierSpreadInADimerisedCarbon
